import Mathlib

/-!
# Buckling of a compressed sheet between elastically tilting end faces

A flat, uniform, linearly elastic sheet of length L is compressed along its length between two end faces. Slopes are small, shear deformation is neglected, and the mean separation of the faces is held fixed during bending. Each face resists tilting with stiffness k (moment per angle).

The load parameter is u = (L/2)√(P/B), with P the compressive axial force and B the bending stiffness of the sheet. The clamp ratio is q = B/(kL), and q = 0 means rigid clamps. Odd buckling shapes require u cos u − sin u = 2qu² sin u.

With e the imposed compressive strain and e_c the buckling strain for rigid clamps, r = e_c/(e − e_c), where e > e_c. The mid-span deflection divided by its rigid-clamp value is modelled as (1 + q)√(1 + 4qr), which uses the prefactor and the buckling strain to first order in q.
-/

open Real

namespace BucklingOfACompressedSheetBetween

/-- For u > 0, the left side of the end condition for odd buckling shapes, u cos u − sin u, has the derivative −u sin u with respect to the load parameter u. -/
theorem deriv_odd_shape_function (u : ℝ) (hu : 0 < u) :
    deriv (fun u ↦ u * cos u - sin u) u = (-u) * sin u := by
  have hder : HasDerivAt (fun u ↦ u * cos u - sin u) _ u :=
    ((hasDerivAt_id' _).fun_mul (hasDerivAt_id' _).cos).fun_sub (hasDerivAt_id' _).sin
  rw [hder.deriv]
  ring

/-- For r > 0, the modelled deflection ratio (1 + q)√(1 + 4qr) has the derivative 1 + 2r with respect to the clamp ratio q at q = 0. -/
theorem deriv_deflection_ratio_at_rigid_clamp (r : ℝ) (hr : 0 < r) :
    deriv (fun q ↦ (1 + q) * √(1 + 4 * q * r)) 0 = 1 + 2 * r := by
  have hder : HasDerivAt (fun q ↦ (1 + q) * √(1 + 4 * q * r)) _ 0 :=
    ((hasDerivAt_id' _).const_add 1).fun_mul (((((hasDerivAt_id' _).const_mul 4).mul_const r).const_add 1).sqrt (by positivity))
  rw [hder.deriv]
  simp
  ring

end BucklingOfACompressedSheetBetween
